import Mathlib

/-!
# Product and residual halogen pressures in etching at constant total pressure

A solid M is etched by a halogen gas, M(s) + (nu/2) X₂(g) → MXₙ(g) with n = nu. A parcel of ideal gas enters with X₂ and inert carrier but no product, and stays at constant total pressure while the reaction proceeds. All pressures are relative to the standard pressure: Pt is the total pressure, y the required partial pressure of MXₙ, and xa the partial pressure of X₂ that is to remain beside it. The number nu counts the halogen atoms per product molecule, fin is the mole fraction of X₂ in the entering gas, and ep is the amount of MXₙ formed, in moles per mole of entering gas. The total amount of gas per mole entering is then 1 − (nu/2 − 1)·ep.
-/

open Real

namespace ProductAndResidualHalogenPressuresIn

/-- If y / (Pt + (nu/2 − 1)·y) moles of MXₙ form per mole of entering gas, the relative partial pressure of MXₙ in the parcel is y. -/
theorem product_pressure_eq_of_extent (y Pt nu ep : ℝ) (hy : 0 < y) (hPt : 0 < Pt) (hnu : 0 < nu)
    (hne : Pt + (nu / 2 - 1) * y ≠ 0) (hne1 : 1 - (nu / 2 - 1) * ep ≠ 0)
    (eep : ep = y / (Pt + (nu / 2 - 1) * y)) :
    Pt * ep / (1 - (nu / 2 - 1) * ep) = y := by
  subst eep
  grind

/-- If the entering gas has the X₂ mole fraction (xa + nu·y/2) / (Pt + (nu/2 − 1)·y), and the amount of MXₙ formed per mole of entering gas is y / (Pt + (nu/2 − 1)·y), the relative partial pressure of the remaining X₂ is xa. -/
theorem residual_halogen_pressure_eq_of_inlet_fraction (y xa Pt nu ep fin : ℝ) (hy : 0 < y) (hxa : 0 < xa) (hPt : 0 < Pt) (hnu : 0 < nu)
    (hne : Pt + (nu / 2 - 1) * y ≠ 0) (hne1 : 1 - (nu / 2 - 1) * ep ≠ 0)
    (eep : ep = y / (Pt + (nu / 2 - 1) * y))
    (efin : fin = (xa + nu * y / 2) / (Pt + (nu / 2 - 1) * y)) :
    Pt * (fin - nu * ep / 2) / (1 - (nu / 2 - 1) * ep) = xa := by
  subst efin eep
  grind

end ProductAndResidualHalogenPressuresIn
